import Mathlib

/-!
# Gaussian exponents for the natural orbitals of the harmonic two-particle model

Two spin-½ fermions at positions x1, x2 on a line sit in a harmonic trap of force constant K and interact harmonically with force constant κ (Moshinsky model, ħ = m = 1). The centre-of-mass and relative angular frequencies are w1 = √K > 0 and w2 = √(K + 2κ) > 0; aS = (w1 + w2)/2 and bS = (w2 − w1)/2. The spatial ground state is proportional to exp[−w1(x1 + x2)²/4 − w2(x1 − x2)²/4].

Its natural orbitals follow from Mehler's kernel, proportional to exp[−(1 + r²)(u² + v²)/(2(1 − r²)) + 2ruv/(1 − r²)], with scaled positions u, v and parameter r, |r| < 1. The generating function of the Hermite functions, with real expansion variable t, is G(t, v) = π^(−1/4) exp(−v²/2 + √2·t·v − t²/2). The theorems are algebraic identities between exponents; those containing r assume r > 0, r ≠ 1.
-/

open Real

namespace GaussianExponentsForTheNaturalOrbitals

/-- The ground-state exponent, a sum of a centre-of-mass term and a relative term, equals −aS(x1² + x2²)/2 + bS·x1·x2 in the particle coordinates. -/
theorem ground_state_exponent_in_particle_coordinates (x1 x2 w1 w2 aS bS : ℝ) (hw1 : 0 < w1) (hw2 : 0 < w2) (eaS : aS = (w1 + w2) / 2)
    (ebS : bS = (w2 - w1) / 2) :
    (-w1) * (x1 + x2) ^ 2 / 4 - w2 * (x1 - x2) ^ 2 / 4 = (-aS) * (x1 ^ 2 + x2 ^ 2) / 2 + bS * x1 * x2 := by
  subst ebS eaS
  ring

/-- For r > 0, r ≠ 1, the exponent of Mehler's kernel separates into a term in (u + v)² with coefficient −(1 − r)/(4(1 + r)) and a term in (u − v)² with coefficient −(1 + r)/(4(1 − r)). -/
theorem mehler_exponent_in_sum_and_difference_coordinates (u v r : ℝ) (hr : 0 < r) (hne : 2 * (1 - r ^ 2) ≠ 0) (hne1 : 1 - r ^ 2 ≠ 0)
    (hne2 : 1 - r ≠ 0) :
    (-(1 + r ^ 2)) * (u ^ 2 + v ^ 2) / (2 * (1 - r ^ 2)) + 2 * r * u * v / (1 - r ^ 2) = (-(1 - r)) / (1 + r) * (u + v) ^ 2 / 4 - (1 + r) / (1 - r) * (u - v) ^ 2 / 4 := by
  field_simp
  ring

/-- For r > 0, r ≠ 1, the exponents of Mehler's kernel and of G(t, v) add up to −(v − v₀)²/(1 − r²) plus the exponent of G(rt, u), where v₀ = ru + (1 − r²)t/√2. -/
theorem mehler_plus_generating_exponent_completed_square (u v t r : ℝ) (hr : 0 < r) (hne : 2 * (1 - r ^ 2) ≠ 0) (hne1 : 1 - r ^ 2 ≠ 0) :
    (-(1 + r ^ 2)) * (u ^ 2 + v ^ 2) / (2 * (1 - r ^ 2)) + 2 * r * u * v / (1 - r ^ 2) - v ^ 2 / 2 + √2 * t * v - t ^ 2 / 2 = (-(v - r * u - (1 - r ^ 2) * t / √2) ^ 2) / (1 - r ^ 2) - u ^ 2 / 2 + √2 * r * t * u - r ^ 2 * t ^ 2 / 2 := by
  grind

end GaussianExponentsForTheNaturalOrbitals
